import Mathlib

/-!
# Tunnelling freeze-out of contact charge between separating metal plates

Two parallel metal plates of area A in vacuum, carrying charges ±Q, separate at constant speed vv. Their gap z stays small against √A, so the capacitance is C = ea/z, with ea = ε₀A. Charge moves only by ohmic tunnelling, with conductance G = gg·exp(−2·kk·z), where gg is a constant prefactor and kk the tunnelling decay constant. With Vv the contact potential difference, dQ/dt = G(Vv − Q/C).

The dimensionless gap is x = 2·kk·z, the dimensionless charge is y = Q/(2·kk·ea·Vv), and Lm = gg/(4·kk²·ea·vv). All these quantities are positive. The number of relaxation times still to come, the integral of G/C over future time, is N = Lm·(1 + x)·exp(−x). The final value of y is an average of 1/x along the path; for slow separation, 1/x is expanded in u = −ln N.
-/

open Real

namespace TunnellingFreezeOutOfContactCharge

/-- The tunnelling current G(Vv − Q/C), written in x and y and divided by dx/dt = 2·kk·vv and by the charge scale 2·kk·ea·Vv, equals gg/(4·kk²·ea·vv)·exp(−x)·(1 − x·y). -/
theorem tunnelling_current_in_dimensionless_form (x y kk vv ea gg Vv : ℝ) (hx : 0 < x) (hy : 0 < y) (hkk : 0 < kk) (hvv : 0 < vv)
    (hea : 0 < ea) (hgg : 0 < gg) (hVv : 0 < Vv) :
    gg * exp (-x) * (Vv - 2 * kk * ea * Vv * y * (x / (2 * kk)) / ea) / (2 * kk * vv * 2 * kk * ea * Vv) = gg / (4 * kk ^ 2 * ea * vv) * exp (-x) * (1 - x * y) := by
  field_simp
  ring

/-- The factor exp(−N), with N = Lm·(1 + x)·exp(−x), has derivative Lm·x·exp(−x)·exp(−N) with respect to the dimensionless gap x. -/
theorem deriv_of_integrating_factor (x Lm : ℝ) (hx : 0 < x) (hLm : 0 < Lm) :
    deriv (fun x ↦ exp ((-Lm) * (1 + x) * exp (-x))) x = Lm * x * exp (-x) * exp ((-Lm) * (1 + x) * exp (-x)) := by
  have hder : HasDerivAt (fun x ↦ exp ((-Lm) * (1 + x) * exp (-x))) _ x :=
    ((((hasDerivAt_id' _).const_add 1).const_mul (-Lm)).fun_mul (hasDerivAt_id' _).fun_neg.exp).exp
  rw [hder.deriv]
  ring

/-- The derivative of u = −ln N with respect to the dimensionless gap x is x/(1 + x). -/
theorem deriv_of_neg_log_remaining_relaxation_times (x Lm : ℝ) (hx : 0 < x) (hLm : 0 < Lm) :
    deriv (fun x ↦ -log (Lm * (1 + x) * exp (-x))) x = x / (1 + x) := by
  have hder : HasDerivAt (fun x ↦ -log (Lm * (1 + x) * exp (-x))) _ x :=
    (((((hasDerivAt_id' _).const_add 1).const_mul Lm).fun_mul (hasDerivAt_id' _).fun_neg.exp).log (by positivity)).fun_neg
  rw [hder.deriv]
  field_simp
  ring

/-- Applying (1 + 1/x)·d/dx, which is d/du along the path, to the inverse dimensionless gap 1/x gives −(1 + x)/x³. -/
theorem first_u_derivative_of_inverse_gap (x : ℝ) (hx : 0 < x) :
    (1 + 1 / x) * deriv (fun x ↦ 1 / x) x = (-(1 + x)) / x ^ 3 := by
  have hder : HasDerivAt (fun x ↦ 1 / x) _ x :=
    (hasDerivAt_const _ 1).fun_div (hasDerivAt_id' _) (by positivity)
  rw [hder.deriv]
  field_simp
  ring

/-- Applying (1 + 1/x)·d/dx to −(1 + x)/x³, the first derivative of 1/x with respect to u, gives (1 + x)(2x + 3)/x⁵. -/
theorem second_u_derivative_of_inverse_gap (x : ℝ) (hx : 0 < x) :
    (1 + 1 / x) * deriv (fun x ↦ (-(1 + x)) / x ^ 3) x = (1 + x) * (2 * x + 3) / x ^ 5 := by
  have hder : HasDerivAt (fun x ↦ (-(1 + x)) / x ^ 3) _ x :=
    ((hasDerivAt_id' _).const_add 1).fun_neg.fun_div ((hasDerivAt_id' _).fun_pow 3) (by positivity)
  rw [hder.deriv]
  field_simp
  ring

end TunnellingFreezeOutOfContactCharge
